import Mathlib

/-!
# The two-centre Coulomb problem: separation and the action at the vanishing barrier

A nonrelativistic electron moves at distances r₁, r₂ from fixed positive charges Za, Zb a distance Rr apart (atomic units). Its energy En < 0 excludes nuclear repulsion, and mm is its axial angular momentum. The coordinates are X = ξ = (r₁+r₂)/Rr and Y = η = (r₁−r₂)/Rr. With conjugate momenta p_ξ, p_η, put Gx = (ξ²−1)p_ξ² and Gy = (1−η²)p_η². The separated equations for Gx and Gy, with separation constant Ac, are premises.

For mm = 0, Gy is a parabola in η with its minimum at η = −c, where c = (Zb−Za)Rr/(2κ²) and κ² = −En·Rr²/2. For |c| ≤ 1, the barrier between the nuclei vanishes when this minimum reaches zero. The angle th is defined by c = cos th. The η action (1/π)∫p_η dη of an orbit belonging to nucleus Za is then κh, with h = (sin th − th·cos th)/π taken as given.
-/

open Real

namespace TheTwoCentreCoulombProblemSeparation

/-- If Gx and Gy obey the separated equations with the same constant Ac, the two-centre Hamiltonian in the coordinates ξ, η equals the energy En. This is stated for positive Rr, Za, Zb, mm and X and nonzero denominators. -/
theorem separated_equations_give_hamiltonian_eq_energy (Rr Za Zb mm X Y En Ac Gx Gy : ℝ) (hRr : 0 < Rr) (hZa : 0 < Za) (hZb : 0 < Zb)
    (hmm : 0 < mm) (hX : 0 < X) (hne : X ^ 2 - 1 ≠ 0) (hne1 : 1 - Y ^ 2 ≠ 0)
    (hne2 : Rr ^ 2 * (X ^ 2 - Y ^ 2) ≠ 0)
    (eGx : Gx = En * Rr ^ 2 * X ^ 2 / 2 + (Za + Zb) * Rr * X + Ac - mm ^ 2 / (X ^ 2 - 1))
    (eGy : Gy = (-En) * Rr ^ 2 * Y ^ 2 / 2 + (Zb - Za) * Rr * Y - Ac - mm ^ 2 / (1 - Y ^ 2)) :
    2 / (Rr ^ 2 * (X ^ 2 - Y ^ 2)) * (Gx + Gy + mm ^ 2 / (X ^ 2 - 1) + mm ^ 2 / (1 - Y ^ 2) - (Za + Zb) * Rr * X - (Zb - Za) * Rr * Y) = En := by
  subst eGy eGx
  grind

/-- For th > 0, the scaled η action at the vanishing barrier, h = (sin th − th·cos th)/π, has the derivative th·sin th/π with respect to th. -/
theorem deriv_scaled_eta_action (th : ℝ) (hth : 0 < th) :
    deriv (fun th ↦ (sin th - th * cos th) / π) th = th * sin th / π := by
  have hder : HasDerivAt (fun th ↦ (sin th - th * cos th) / π) _ th :=
    ((hasDerivAt_id' _).sin.fun_sub ((hasDerivAt_id' _).fun_mul (hasDerivAt_id' _).cos)).div_const π
  rw [hder.deriv]
  ring

end TheTwoCentreCoulombProblemSeparation
